import Mathlib

/-!
# The phonon frequency from the extrema of a Fano Raman line

A zone-centre phonon in a heavily doped semiconductor couples to an electronic continuum, and light scattering reaches both. With couplings, Raman amplitudes and self-energy constant across the line, the signal is a constant background plus a positive multiple of the Fano profile f = (q+x)²/(1+x²).

Here x = 2(ω−wz)/g is the reduced frequency at Stokes shift ω, wz the renormalised phonon frequency (including the carrier-induced shift), g the phonon's total full width at half maximum, and q the asymmetry parameter; q, g and wz are taken positive. The frequencies of the maximum (x = 1/q) and minimum (x = −q) enter as hypotheses: whi = wz+g/(2q) and wlo = wz−qg/2. The ratio usym = (I_c−I_min)/(I_max−I_min), written through f, compares the intensity I_c midway between the extrema, at x = (1/q−q)/2, with the minimum and maximum intensities.
-/

open Real

namespace ThePhononFrequencyFromTheExtrema

/-- The derivative of the Fano profile with respect to the reduced frequency x is 2(q+x)(1−qx)/(1+x²)². -/
theorem fano_profile_derivative (x q : ℝ) (hq : 0 < q) (hne : 1 + x ^ 2 ≠ 0) (hne1 : (1 + x ^ 2) ^ 2 ≠ 0) :
    deriv (fun x ↦ (q + x) ^ 2 / (1 + x ^ 2)) x = 2 * (q + x) * (1 - q * x) / (1 + x ^ 2) ^ 2 := by
  have hder : HasDerivAt (fun x ↦ (q + x) ^ 2 / (1 + x ^ 2)) _ x :=
    (((hasDerivAt_id' _).const_add q).fun_pow 2).fun_div (((hasDerivAt_id' _).fun_pow 2).const_add 1) hne
  rw [hder.deriv]
  ring

/-- The difference between 1+q² and the Fano profile at x equals (1−qx)²/(1+x²). -/
theorem fano_profile_gap_below_peak_value (x q f : ℝ) (hq : 0 < q) (hne : 1 + x ^ 2 ≠ 0) (ef : f = (q + x) ^ 2 / (1 + x ^ 2)) :
    1 + q ^ 2 - f = (1 - q * x) ^ 2 / (1 + x ^ 2) := by
  subst ef
  field_simp
  ring

/-- At x = 1/q the Fano profile takes the value 1+q². -/
theorem fano_profile_value_at_peak (q : ℝ) (hq : 0 < q) :
    (q + 1 / q) ^ 2 / (1 + (1 / q) ^ 2) = 1 + q ^ 2 := by
  field_simp
  ring

/-- The frequency of the maximum exceeds that of the minimum by g(q+1/q)/2. -/
theorem separation_of_extrema (q g wz whi wlo : ℝ) (hq : 0 < q) (hg : 0 < g) (hwz : 0 < wz)
    (ewhi : whi = wz + g / (2 * q)) (ewlo : wlo = wz - q * g / 2) :
    whi - wlo = g * (q + 1 / q) / 2 := by
  subst ewlo ewhi
  ring

/-- The frequency midway between the maximum and the minimum is the phonon frequency plus g(1/q−q)/4. -/
theorem midpoint_of_extrema (q g wz whi wlo : ℝ) (hq : 0 < q) (hg : 0 < g) (hwz : 0 < wz)
    (ewhi : whi = wz + g / (2 * q)) (ewlo : wlo = wz - q * g / 2) :
    (whi + wlo) / 2 = wz + g * (1 / q - q) / 4 := by
  subst ewlo ewhi
  ring

/-- Four times the product of the distances of the maximum and the minimum from the phonon frequency equals the square of the total width. -/
theorem width_squared_from_product_of_offsets (q g wz whi wlo : ℝ) (hq : 0 < q) (hg : 0 < g) (hwz : 0 < wz)
    (ewhi : whi = wz + g / (2 * q)) (ewlo : wlo = wz - q * g / 2) :
    4 * (whi - wz) * (wz - wlo) = g ^ 2 := by
  subst ewlo ewhi
  field_simp
  ring

/-- The distance of the minimum from the phonon frequency, divided by the distance of the maximum from it, equals q². -/
theorem asymmetry_squared_from_ratio_of_offsets (q g wz whi wlo : ℝ) (hq : 0 < q) (hg : 0 < g) (hwz : 0 < wz) (hne : whi - wz ≠ 0)
    (ewhi : whi = wz + g / (2 * q)) (ewlo : wlo = wz - q * g / 2) :
    (wz - wlo) / (whi - wz) = q ^ 2 := by
  subst ewlo ewhi
  grind

/-- At x = (1/q−q)/2, midway between the extrema, the Fano profile equals 1. -/
theorem fano_profile_equals_one_at_midpoint (q : ℝ) (hq : 0 < q) (hne : 1 + ((1 / q - q) / 2) ^ 2 ≠ 0) :
    (q + (1 / q - q) / 2) ^ 2 / (1 + ((1 / q - q) / 2) ^ 2) = 1 := by
  field_simp
  ring

/-- The height of the profile at the midpoint of the extrema divided by its height at the maximum, both measured from the minimum, is usym = 1/(1+q²). -/
theorem intensity_ratio_in_terms_of_asymmetry (q usym : ℝ) (hq : 0 < q)
    (hne : (q + 1 / q) ^ 2 / (1 + (1 / q) ^ 2) - (q + (-q)) ^ 2 / (1 + (-q) ^ 2) ≠ 0)
    (hne1 : 1 + ((1 / q - q) / 2) ^ 2 ≠ 0) (hne2 : 1 + (-q) ^ 2 ≠ 0)
    (eusym : usym = ((q + (1 / q - q) / 2) ^ 2 / (1 + ((1 / q - q) / 2) ^ 2) - (q + (-q)) ^ 2 / (1 + (-q) ^ 2)) / ((q + 1 / q) ^ 2 / (1 + (1 / q) ^ 2) - (q + (-q)) ^ 2 / (1 + (-q) ^ 2))) :
    usym = 1 / (1 + q ^ 2) := by
  subst eusym
  field_simp
  ring

/-- Subtracting usym times the separation of the extrema from the frequency of the maximum gives the phonon frequency. -/
theorem lever_rule_for_phonon_frequency (q g wz usym whi wlo : ℝ) (hq : 0 < q) (hg : 0 < g) (hwz : 0 < wz)
    (hne : (q + 1 / q) ^ 2 / (1 + (1 / q) ^ 2) - (q + (-q)) ^ 2 / (1 + (-q) ^ 2) ≠ 0)
    (hne1 : 1 + ((1 / q - q) / 2) ^ 2 ≠ 0) (hne2 : 1 + (-q) ^ 2 ≠ 0)
    (eusym : usym = ((q + (1 / q - q) / 2) ^ 2 / (1 + ((1 / q - q) / 2) ^ 2) - (q + (-q)) ^ 2 / (1 + (-q) ^ 2)) / ((q + 1 / q) ^ 2 / (1 + (1 / q) ^ 2) - (q + (-q)) ^ 2 / (1 + (-q) ^ 2)))
    (ewhi : whi = wz + g / (2 * q)) (ewlo : wlo = wz - q * g / 2) :
    whi - usym * (whi - wlo) = wz := by
  subst ewlo ewhi eusym
  field_simp
  ring

/-- The phonon frequency is the mean of the frequencies of the maximum and the minimum, weighted by q² and 1 respectively. -/
theorem phonon_frequency_as_weighted_mean_of_extrema (q g wz whi wlo : ℝ) (hq : 0 < q) (hg : 0 < g) (hwz : 0 < wz)
    (ewhi : whi = wz + g / (2 * q)) (ewlo : wlo = wz - q * g / 2) :
    (q ^ 2 * whi + wlo) / (1 + q ^ 2) = wz := by
  subst ewlo ewhi
  field_simp
  ring

/-- The square of the total width equals four times the squared separation of the extrema, multiplied by usym·(1−usym). -/
theorem width_squared_from_separation_and_intensity_ratio (q g wz usym whi wlo : ℝ) (hq : 0 < q) (hg : 0 < g) (hwz : 0 < wz)
    (hne : (q + 1 / q) ^ 2 / (1 + (1 / q) ^ 2) - (q + (-q)) ^ 2 / (1 + (-q) ^ 2) ≠ 0)
    (hne1 : 1 + ((1 / q - q) / 2) ^ 2 ≠ 0) (hne2 : 1 + (-q) ^ 2 ≠ 0)
    (eusym : usym = ((q + (1 / q - q) / 2) ^ 2 / (1 + ((1 / q - q) / 2) ^ 2) - (q + (-q)) ^ 2 / (1 + (-q) ^ 2)) / ((q + 1 / q) ^ 2 / (1 + (1 / q) ^ 2) - (q + (-q)) ^ 2 / (1 + (-q) ^ 2)))
    (ewhi : whi = wz + g / (2 * q)) (ewlo : wlo = wz - q * g / 2) :
    4 * (whi - wlo) ^ 2 * usym * (1 - usym) = g ^ 2 := by
  subst ewlo ewhi eusym
  field_simp
  ring

end ThePhononFrequencyFromTheExtrema
